import Mathlib

/-!
# Temperature dependence of transient boron diffusion from one interstitial reservoir

Extended defects below a surface hold excess interstitials and, until these run out, pin the local interstitial supersaturation S. Interstitials flow through a linear profile to the surface, which is held at the equilibrium concentration. A boron marker lies at the depth of the defects. The transient diffusion is the time integral of the boron diffusivity minus its equilibrium value.

With bb = 1/kT, the equilibrium boron diffusivity is dd·exp(−xB·bb), and the interstitial diffusivity times the equilibrium interstitial concentration is pp·exp(−xS·bb). The excess S − 1 is ss·exp(xC·bb), except in the last theorem, where S itself is Sy = (1 + ss)·exp(xC·bb). The anneal time is tt, qq is the initial number of excess interstitials per unit area times the defect depth, ww = xS − xC, and la = ln(pp·ss·tt/qq).
-/

open Real

namespace TemperatureDependenceOfTransientBoronDiffusion

/-- While the defects survive, the logarithm of the transient diffusion has the slope −(xB − xC) against 1/kT. -/
theorem log_transient_diffusion_slope_while_defects_survive (bb dd ss tt xB xC : ℝ) (hbb : 0 < bb) (hdd : 0 < dd) (hss : 0 < ss) (htt : 0 < tt)
    (hxB : 0 < xB) (hxC : 0 < xC) :
    deriv (fun bb ↦ log (dd * exp ((-xB) * bb) * ss * exp (xC * bb) * tt)) bb = -(xB - xC) := by
  have hder : HasDerivAt (fun bb ↦ log (dd * exp ((-xB) * bb) * ss * exp (xC * bb) * tt)) _ bb :=
    ((((((hasDerivAt_id' _).const_mul (-xB)).exp.const_mul dd).mul_const ss).fun_mul ((hasDerivAt_id' _).const_mul xC).exp).mul_const tt).log (by positivity)
  rw [hder.deriv]
  field_simp
  ring

/-- Once the defects have dissolved, the logarithm of the transient diffusion has the slope xS − xB against 1/kT. -/
theorem log_transient_diffusion_slope_after_defects_dissolve (bb dd ss pp qq xB xC ww xS : ℝ) (hbb : 0 < bb) (hdd : 0 < dd) (hss : 0 < ss)
    (hpp : 0 < pp) (hqq : 0 < qq) (hxB : 0 < xB) (hxC : 0 < xC) (hww : 0 < ww)
    (exS : xS = xC + ww) :
    deriv (fun bb ↦ log (dd * exp ((-xB) * bb) * ss * exp (xC * bb) * qq / (pp * exp ((-(xC + ww)) * bb) * ss * exp (xC * bb)))) bb = xS - xB := by
  subst exS
  have hder : HasDerivAt (fun bb ↦ log (dd * exp ((-xB) * bb) * ss * exp (xC * bb) * qq / (pp * exp ((-(xC + ww)) * bb) * ss * exp (xC * bb)))) _ bb :=
    (((((((hasDerivAt_id' _).const_mul (-xB)).exp.const_mul dd).mul_const ss).fun_mul ((hasDerivAt_id' _).const_mul xC).exp).mul_const qq).fun_div (((((hasDerivAt_id' _).const_mul (-(xC + ww))).exp.const_mul pp).mul_const ss).fun_mul ((hasDerivAt_id' _).const_mul xC).exp) (by positivity)).log (by positivity)
  rw [hder.deriv]
  field_simp
  ring

/-- At 1/kT = la/(xS − xC), the expressions for surviving and for dissolved defects give the same logarithm of the transient diffusion, taken relative to dd·qq/pp. -/
theorem log_transient_diffusion_branches_agree_at_crossover (xB xC ww la xS : ℝ) (hxB : 0 < xB) (hxC : 0 < xC) (hww : 0 < ww) (hla : 0 < la)
    (hne : xS - xC ≠ 0) (exS : xS = xC + ww) :
    la - (xB - xC) * la / (xS - xC) = la * (xS - xB) / (xS - xC) := by
  subst exS
  field_simp
  ring

/-- If the supersaturation S itself, and not its excess, is exponential in 1/kT, the logarithm of the time at which the reservoir is empty has the slope xS − xC·S/(S − 1) against 1/kT. -/
theorem log_reservoir_lifetime_slope_for_exponential_supersaturation (bb ss pp qq xC ww Sy xS : ℝ) (hbb : 0 < bb) (hss : 0 < ss) (hpp : 0 < pp) (hqq : 0 < qq)
    (hxC : 0 < xC) (hww : 0 < ww)
    (hne : pp * exp ((-(xC + ww)) * bb) * ((1 + ss) * exp (xC * bb) - 1) ≠ 0)
    (hne1 : Sy - 1 ≠ 0) (eSy : Sy = (1 + ss) * exp (xC * bb)) (exS : xS = xC + ww) :
    deriv (fun bb ↦ log (qq / (pp * exp ((-(xC + ww)) * bb) * ((1 + ss) * exp (xC * bb) - 1)))) bb = xS - xC * Sy / (Sy - 1) := by
  subst exS eSy
  have hder : HasDerivAt (fun bb ↦ log (qq / (pp * exp ((-(xC + ww)) * bb) * ((1 + ss) * exp (xC * bb) - 1)))) _ bb :=
    ((hasDerivAt_const _ qq).fun_div ((((hasDerivAt_id' _).const_mul (-(xC + ww))).exp.const_mul pp).fun_mul ((((hasDerivAt_id' _).const_mul xC).exp.const_mul (1 + ss)).sub_const 1)) hne).log (by positivity)
  rw [hder.deriv]
  field_simp
  ring

end TemperatureDependenceOfTransientBoronDiffusion
